import Mathlib

/-!
# Nucleation rate and critical cluster size in a supersaturated vapor

Droplets nucleate from an ideal vapor at fixed temperature T and supersaturation S > 1. Spherical clusters grow and shrink by single molecules, with collision rates proportional to surface area. L = ln S, and q = σ(36π)^(1/3) v^(2/3)/(k_B T), where σ is the surface energy per area, v the molecular volume and k_B the Boltzmann constant; σ and v are held fixed. The barrier for a cluster of n molecules, in units of k_B T, is q n^(2/3) − nL. It is stationary at the critical size n* = (2q/(3L))³. In the steady state, with the sum over growth steps approximated by a Gaussian integral about n*, the logarithm of the nucleation rate J is L − 4q³/(27L²) plus a term independent of L.
-/

open Real

namespace NucleationRateAndCriticalClusterSize

/-- The derivative of L − 4q³/(27L²), the supersaturation-dependent part of ln J, with respect to L = ln S is 1 + n*. -/
theorem deriv_log_nucleation_rate_eq_one_add_critical_size (L q : ℝ) (hL : 0 < L) (hq : 0 < q) :
    deriv (fun L ↦ L - 4 * q ^ 3 / (27 * L ^ 2)) L = 1 + (2 * q / (3 * L)) ^ 3 := by
  have hder : HasDerivAt (fun L ↦ L - 4 * q ^ 3 / (27 * L ^ 2)) _ L :=
    (hasDerivAt_id' _).fun_sub ((hasDerivAt_const _ (4 * q ^ 3)).fun_div (((hasDerivAt_id' _).fun_pow 2).const_mul 27) (by positivity))
  rw [hder.deriv]
  field_simp
  ring

/-- The derivative of the critical size n* = (2q/(3L))³ with respect to L = ln S is −3n*/L. -/
theorem deriv_critical_size_wrt_log_supersaturation (L q : ℝ) (hL : 0 < L) (hq : 0 < q) :
    deriv (fun L ↦ (2 * q / (3 * L)) ^ 3) L = (-3) * (2 * q / (3 * L)) ^ 3 / L := by
  have hder : HasDerivAt (fun L ↦ (2 * q / (3 * L)) ^ 3) _ L :=
    ((hasDerivAt_const _ (2 * q)).fun_div ((hasDerivAt_id' _).const_mul 3) (by positivity)).fun_pow 3
  rw [hder.deriv]
  ring

end NucleationRateAndCriticalClusterSize
